import Mathlib

/-!
# Local field and bond rupture in a dielectric film

An insulating film carries the uniform macroscopic field Fm. It is a linear dielectric with static relative permittivity k, so its polarization is e0·(k − 1)·Fm, where e0 is the vacuum permittivity. A bond in the film sits at a site of cubic symmetry, where the local field is taken as Fm plus the polarization divided by 3·e0. Without a field, rupture of the bond requires the activation enthalpy H. Between the bonded state and the transition state, the component of the bond's dipole moment along the field grows by the fixed amount p, so the local field lowers the barrier by p times its strength. Breakdown is defined by the vanishing of this barrier, which gives the macroscopic breakdown field 3·H / (p·(k + 2)).
-/

open Real

namespace LocalFieldAndBondRuptureIn

/-- The macroscopic field plus the polarization divided by three times the vacuum permittivity equals (k + 2)/3 times the macroscopic field. -/
theorem local_field_eq_lorentz_factor_mul_macroscopic_field (e0 Fm k : ℝ) (he0 : 0 < e0) (hFm : 0 < Fm) (hk : 0 < k) :
    Fm + e0 * (k - 1) * Fm / (3 * e0) = (k + 2) * Fm / 3 := by
  field_simp
  ring

/-- At fixed activation enthalpy and dipole change, the local exponent −d ln F / d ln k of the breakdown field F = 3·H / (p·(k + 2)) equals k/(k + 2). -/
theorem neg_log_slope_of_rupture_field_in_permittivity (k H p : ℝ) (hk : 0 < k) (hH : 0 < H) (hp : 0 < p) :
    (-k) * deriv (fun k ↦ log (3 * H / (p * (k + 2)))) k = k / (k + 2) := by
  have hder : HasDerivAt (fun k ↦ log (3 * H / (p * (k + 2)))) _ k :=
    ((hasDerivAt_const _ (3 * H)).fun_div (((hasDerivAt_id' _).add_const 2).const_mul p) (by positivity)).log (by positivity)
  rw [hder.deriv]
  field_simp
  ring

end LocalFieldAndBondRuptureIn
